import Mathlib

/-!
# Circular dichroism in one valley of a gapped Dirac band pair

Two bands near the corner K of a hexagonal Brillouin zone are described by a Dirac Hamiltonian with gap Δ > 0. At a given wavevector, x is the gap Δ divided by the energy separation of the two bands. The squared interband matrix elements of the circular momentum components P₊ = Pₓ + iP_y and P₋ = Pₓ − iP_y are taken to be (1 + x)² and (1 − x)², up to a common factor that cancels. The dichroism η is the difference of these two squares, P₊ minus P₋, divided by their sum.
-/

open Real

namespace CircularDichroismInOneValleyOf

/-- For squared circular matrix elements in the ratio (1 + x)² to (1 − x)², the dichroism η equals 2x/(1 + x²). -/
theorem dichroism_eq_of_gap_ratio (x : ℝ) (hx : 0 < x) (hne : (1 + x) ^ 2 + (1 - x) ^ 2 ≠ 0) :
    ((1 + x) ^ 2 - (1 - x) ^ 2) / ((1 + x) ^ 2 + (1 - x) ^ 2) = 2 * x / (1 + x ^ 2) := by
  field_simp
  ring

/-- The dichroism η = 2x/(1 + x²) differs from full polarisation, η = 1, by (1 − x)²/(1 + x²). -/
theorem one_sub_dichroism_eq (x : ℝ) (hx : 0 < x) :
    1 - 2 * x / (1 + x ^ 2) = (1 - x) ^ 2 / (1 + x ^ 2) := by
  field_simp
  ring

end CircularDichroismInOneValleyOf
